import Mathlib

/-!
# Pole width and the depth of focus of a two-beam image

A line grating of pitch ps is imaged by two beams (scalar, monochromatic, paraxial, aberration-free) into a lossless medium of refractive index ns; ls is the vacuum wavelength, x the coordinate across the lines, z the defocus. The wavenumbers are k0s = 2π/ls, ks = ns·k0s and Ks = 2π/ps. Directions are given as ns·sin θ, with θ the angle to the axis. The source is a uniform pole of mutually incoherent directions, with centre scs = ls/(2·ps), half-width Ds and offset dl from the centre. Orders 0 and −1 travel at dl + scs and dl − scs.

Taken as given: averaging over the pole multiplies the fringe modulation by sin X/X, with X = 2π·z·Ds/(ns·ps). This factor equals the illumination's coherence function sin(k0s·Ds·ξ)/(k0s·Ds·ξ) at the two-point separation ξ = shear, where shear = Ks·z/ks is how far the mutual intensity's first harmonic shifts in ξ.
-/

open Real

namespace PoleWidthAndTheDepthOf

/-- For the source point at offset dl and a defocus z > 0, the paraxial phase of order 0 minus that of order −1 equals Ks·(x − z·dl/ns). -/
theorem paraxial_phase_difference_of_two_orders (x dl z ns ps ls Ks k0s scs : ℝ) (hz : 0 < z) (hns : 0 < ns) (hps : 0 < ps)
    (hls : 0 < ls) (eKs : Ks = 2 * π / ps) (ek0s : k0s = 2 * π / ls)
    (escs : scs = ls / (2 * ps)) :
    k0s * (dl + scs - (dl - scs)) * x - k0s * z * ((dl + scs) ^ 2 - (dl - scs) ^ 2) / (2 * ns) = Ks * (x - z * dl / ns) := by
  subst escs ek0s eKs
  field_simp
  ring

/-- At the defocus z₀ = ns·ps/(2·Ds), the argument X = 2π·z·Ds/(ns·ps) of the modulation factor equals π. -/
theorem sinc_argument_eq_pi_at_defocus_z0 (ns ps Ds : ℝ) (hns : 0 < ns) (hps : 0 < ps) (hDs : 0 < Ds) :
    2 * π * (ns * ps / (2 * Ds)) * Ds / (ns * ps) = π := by
  field_simp

/-- For a defocus z > 0, the shear Ks·z/ks equals ls·z/(ns·ps). -/
theorem shear_in_terms_of_wavelength_and_pitch (z ns ps ls Ks k0s ks shear : ℝ) (hz : 0 < z) (hns : 0 < ns) (hps : 0 < ps)
    (hls : 0 < ls) (eKs : Ks = 2 * π / ps) (ek0s : k0s = 2 * π / ls) (eks : ks = ns * k0s)
    (eshear : shear = Ks * z / ks) :
    shear = ls * z / (ns * ps) := by
  subst eshear eks ek0s eKs
  field_simp

/-- For a defocus z > 0, the shear equals 2·scs·z/ns, the separation in the focal plane of two rays with paraxial slopes ±scs/ns that meet at z. -/
theorem shear_eq_separation_of_central_rays (z ns ps ls scs Ks k0s ks shear : ℝ) (hz : 0 < z) (hns : 0 < ns) (hps : 0 < ps)
    (hls : 0 < ls) (escs : scs = ls / (2 * ps)) (eKs : Ks = 2 * π / ps)
    (ek0s : k0s = 2 * π / ls) (eks : ks = ns * k0s) (eshear : shear = Ks * z / ks) :
    shear = 2 * scs * z / ns := by
  subst eshear eks ek0s eKs escs
  field_simp

/-- At the defocus z₀ = ns·ps/(2·Ds), the shear equals ls/(2·Ds), the vacuum wavelength divided by the full width of the pole. -/
theorem shear_at_defocus_z0_eq_wavelength_over_pole_width (ns ps ls Ds : ℝ) (hns : 0 < ns) (hps : 0 < ps) (hls : 0 < ls) (hDs : 0 < Ds) :
    2 * π / ps * (ns * ps / (2 * Ds)) / (ns * (2 * π / ls)) = ls / (2 * Ds) := by
  field_simp

end PoleWidthAndTheDepthOf
